import Mathlib

/-!
# Surface of a spherical particle shadowed by its contacts

Equal, smooth, rigid spheres of radius r touch at points, and a rigid spherical probe of radius p touches one of them. This particle has n touching neighbours. The surface caps they block do not overlap, other particles block nothing, and the probe can reach every touching position free of overlap.

A ball of radius s is centred on the particle. The plane midway between the particle and a touching neighbour lies at distance r from the ball's centre and cuts off a segment of volume π(s − r)²(2s + r)/3. Removing n such segments leaves the volume 4πs³/3 − nπ(s − r)²(2s + r)/3. Its derivative with respect to s, taken at s = r + p, is the area open to the probe's centre on the sphere of radius r + p.
-/

open Real

namespace SurfaceOfASphericalParticleShadowed

/-- The derivative of the segment volume with respect to the ball radius s, with the cutting plane fixed at distance r from the centre, is 2πs(s − r). -/
theorem deriv_segment_volume_wrt_ball_radius (r s : ℝ) (hr : 0 < r) (hs : 0 < s) :
    deriv (fun s ↦ π * (s - r) ^ 2 * (2 * s + r) / 3) s = 2 * π * s * (s - r) := by
  have hder : HasDerivAt (fun s ↦ π * (s - r) ^ 2 * (2 * s + r) / 3) _ s :=
    (((((hasDerivAt_id' _).sub_const r).fun_pow 2).const_mul π).fun_mul (((hasDerivAt_id' _).const_mul 2).add_const r)).div_const 3
  rw [hder.deriv]
  ring

/-- If the area open to the probe's centre is the derivative of the remaining volume at s = r + p, the inaccessible fraction of the particle's surface is np/(2(r + p)). -/
theorem inaccessible_fraction_from_deriv_remaining_volume (r p n : ℝ) (hr : 0 < r) (hp : 0 < p) (hn : 0 < n) :
    1 - deriv (fun s ↦ 4 * π * s ^ 3 / 3 - n * π * (s - r) ^ 2 * (2 * s + r) / 3) (r + p) / (4 * π * (r + p) ^ 2) = n * p / (2 * (r + p)) := by
  have hder : HasDerivAt (fun s ↦ 4 * π * s ^ 3 / 3 - n * π * (s - r) ^ 2 * (2 * s + r) / 3) _ (r + p) :=
    ((((hasDerivAt_id' _).fun_pow 3).const_mul (4 * π)).div_const 3).fun_sub ((((((hasDerivAt_id' _).sub_const r).fun_pow 2).const_mul (n * π)).fun_mul (((hasDerivAt_id' _).const_mul 2).add_const r)).div_const 3)
  rw [hder.deriv]
  field_simp
  ring

end SurfaceOfASphericalParticleShadowed
